import Mathlib

/-!
# Poisson count of breakdown paths in a stressed gate oxide

A gate oxide of area A is held at constant voltage and temperature from time t = 0. Conducting paths across it are completed one at a time, independently of earlier events, at a uniform rate j(t) per unit area. The count starts at zero and continues beyond the first breakdown. The probability pₖ of k completed paths then obeys the master equation dpₖ/dt = A j(t)(pₖ₋₁ − pₖ).

In the theorems, mu is the dimensionless quantity μ = A ∫₀ᵗ j(t′) dt′, taken to be positive. With μ as the variable, the master equation reads dpₖ/dμ = pₖ₋₁ − pₖ. Its solution is the Poisson distribution pₖ = μᵏ exp(−μ)/k!. The symbol z is the argument of the generating function G = Σₖ pₖ zᵏ = exp(μ(z − 1)), whose derivative with respect to z at z = 1 is the mean count.
-/

open Real

namespace PoissonCountOfBreakdownPathsIn

/-- For μ > 0, the derivative of the generating function exp(μ(z − 1)) with respect to z at z = 1, which gives the mean number of completed paths, equals μ. -/
theorem generating_function_deriv_at_one_eq_mu (mu : ℝ) (hmu : 0 < mu) :
    deriv (fun z ↦ exp (mu * (z - 1))) 1 = mu := by
  have hder : HasDerivAt (fun z ↦ exp (mu * (z - 1))) _ 1 :=
    (((hasDerivAt_id' _).sub_const 1).const_mul mu).exp
  rw [hder.deriv]
  norm_num

/-- For μ > 0, the Poisson probability of three completed paths, p₃ = μ³ exp(−μ)/6, satisfies dp₃/dμ = p₂ − p₃, where p₂ = μ² exp(−μ)/2 is the Poisson probability of two paths. -/
theorem three_path_probability_satisfies_master_equation (mu : ℝ) (hmu : 0 < mu) :
    deriv (fun mu ↦ mu ^ 3 * exp (-mu) / 6) mu = mu ^ 2 * exp (-mu) / 2 - mu ^ 3 * exp (-mu) / 6 := by
  have hder : HasDerivAt (fun mu ↦ mu ^ 3 * exp (-mu) / 6) _ mu :=
    (((hasDerivAt_id' _).fun_pow 3).fun_mul (hasDerivAt_id' _).fun_neg.exp).div_const 6
  rw [hder.deriv]
  ring

end PoissonCountOfBreakdownPathsIn
